import Mathlib

/-!
# Diffusion-controlled dissolution of a rippled metal surface

A metal surface with a small ripple of height a·cos(k·x) about its mean plane dissolves through a diffusion layer with a flat outer edge. Diffusion in the layer is steady, without convection or migration. The scaled concentration u is 0 on the metal and 1 at the edge. To first order in a, at height y above the mean surface, u = y/d − a·sinh(k(d − y))·cos(k·x)/(d·sinh(k·d)).

Here x is the position along the surface, k is 2π divided by the ripple's wavelength, a is the amplitude (half the peak-to-valley height), and d is the distance from the mean surface to the edge. Where the edge stays fixed in space while the metal recedes, d is the initial distance and s is the mean thickness of metal removed.
-/

open Real

namespace DiffusionControlledDissolutionOfARippled

/-- The purely vertical estimate of the concentration gradient, 1/(d − a·cos(k·x)), has the derivative cos(k·x)/d² with respect to the amplitude a at a = 0. -/
theorem vertical_gradient_first_order_in_amplitude (x k d : ℝ) (hx : 0 < x) (hk : 0 < k) (hd : 0 < d) (hne : d - 0 * cos (k * x) ≠ 0) :
    deriv (fun a ↦ 1 / (d - a * cos (k * x))) 0 = cos (k * x) / d ^ 2 := by
  have hder : HasDerivAt (fun a ↦ 1 / (d - a * cos (k * x))) _ 0 :=
    (hasDerivAt_const _ 1).fun_div (((hasDerivAt_id' _).mul_const (cos (k * x))).const_sub d) (by positivity)
  rw [hder.deriv]
  ring

/-- At the outer edge of the diffusion layer, y = d, the first-order expression for the scaled concentration u equals 1. -/
theorem scaled_concentration_at_edge_eq_one (x k d a : ℝ) (hx : 0 < x) (hk : 0 < k) (hd : 0 < d) (ha : 0 < a) :
    d / d - a * sinh (k * (d - d)) * cos (k * x) / (d * sinh (k * d)) = 1 := by
  simp only [Real.sinh_eq, Real.cosh_eq, Real.tanh_eq_sinh_div_cosh]
  field_simp
  ring

/-- For an edge fixed in space, the derivative of ln sinh(k(d + s)) with respect to the removed thickness s is k·coth(k(d + s)). -/
theorem deriv_log_sinh_fixed_edge_distance (k d s : ℝ) (hk : 0 < k) (hd : 0 < d) (hs : 0 < s) :
    deriv (fun s ↦ log (sinh (k * (d + s)))) s = k / tanh (k * (d + s)) := by
  have hder : HasDerivAt (fun s ↦ log (sinh (k * (d + s)))) _ s :=
    (((hasDerivAt_id' _).const_add d).const_mul k).sinh.log (by positivity)
  rw [hder.deriv]
  rw [Real.tanh_eq_sinh_div_cosh]
  field_simp

end DiffusionControlledDissolutionOfARippled
